import Mathlib

/-!
# Interstitial–vacancy recombination: contact condition and decay

Self-interstitials and vacancies diffuse in an isotropic medium and recombine irreversibly. They exert no force on each other beyond the contact distance Rs, and no new pairs are generated. Ds is the sum of their diffusion coefficients. The pair function g is the density of vacancies at separation rr from an interstitial, divided by the mean vacancy density; it tends to 1 at large rr. The intrinsic rate constant kas, multiplied by g at contact, gives the recombination rate constant k.

For the decay, both defects have the same density, initially cc, and recombination is the only loss. The recombination rate per unit volume is kk times the product of the two densities, with kk constant in time, and tau is the time elapsed.
-/

open Real

namespace InterstitialVacancyRecombinationContactConditionAnd

/-- The pair function g = 1 − k/(4π·Ds·rr) with k = 4π·Rs·Ds·kas/(4π·Rs·Ds + kas) satisfies the contact condition at rr = Rs. There the diffusive inflow 4π·Rs²·Ds·dg/drr equals the reaction term kas·g. -/
theorem steady_pair_function_satisfies_contact_condition (Rs Ds kas : ℝ) (hRs : 0 < Rs) (hDs : 0 < Ds) (hkas : 0 < kas) :
    4 * π * Rs ^ 2 * Ds * deriv (fun rr ↦ 1 - 4 * π * Rs * Ds * kas / (4 * π * Rs * Ds + kas) / (4 * π * Ds * rr)) Rs = kas * (1 - 4 * π * Rs * Ds * kas / (4 * π * Rs * Ds + kas) / (4 * π * Ds * Rs)) := by
  have hder : HasDerivAt (fun rr ↦ 1 - 4 * π * Rs * Ds * kas / (4 * π * Rs * Ds + kas) / (4 * π * Ds * rr)) _ Rs :=
    ((hasDerivAt_const _ (4 * π * Rs * Ds * kas / (4 * π * Rs * Ds + kas))).fun_div ((hasDerivAt_id' _).const_mul (4 * π * Ds)) (by positivity)).const_sub 1
  rw [hder.deriv]
  field_simp
  ring

/-- The defect density C = cc/(1 + kk·cc·tau) satisfies the second-order rate equation dC/dtau = −kk·C² at every time tau > 0. -/
theorem equal_density_decay_satisfies_rate_equation (tau cc kk : ℝ) (htau : 0 < tau) (hcc : 0 < cc) (hkk : 0 < kk) :
    deriv (fun tau ↦ cc / (1 + kk * cc * tau)) tau = (-kk) * (cc / (1 + kk * cc * tau)) ^ 2 := by
  have hder : HasDerivAt (fun tau ↦ cc / (1 + kk * cc * tau)) _ tau :=
    (hasDerivAt_const _ cc).fun_div (((hasDerivAt_id' _).const_mul (kk * cc)).const_add 1) (by positivity)
  rw [hder.deriv]
  field_simp
  ring

end InterstitialVacancyRecombinationContactConditionAnd
